import Mathlib

/-!
# Löwdin orthonormalisation of two equivalent orbitals, applied to H₂

Two equivalent real orbitals with overlap s, diagonal Hamiltonian element a and off-diagonal element b are Löwdin-orthonormalised. The new elements are taken as given: diagonal element apg = (a−b·s)/(1−s²) and coupling bpg = (b−a·s)/(1−s²).

For H₂, two fixed protons A and B carry 1s orbitals χA and χB. The one-electron Hamiltonian is kinetic energy plus attraction to both protons. In atomic units, r is the proton separation and rA, rB are the electron–proton distances. The closed forms of the overlap Sx and the integrals Jx = ⟨χA|1/rB|χA⟩ and Kx = ⟨χA|1/rA|χB⟩ are premises. The original diagonal and off-diagonal elements are al = −1/2−Jx and be = −Sx/2−Kx. With ga = Jx·Sx−Kx, the coupling after orthonormalisation is bp = ga/(1−Sx²), and ap denotes al−Sx·bp.
-/

open Real

namespace LWdinOrthonormalisationOfTwoEquivalent

/-- For positive overlap s with s² ≠ 1, the diagonal element after orthonormalisation equals the original diagonal element minus the overlap times the new coupling: apg = a − s·bpg. -/
theorem lowdin_diagonal_eq_original_sub_overlap_mul_coupling (s a b apg bpg : ℝ) (hs : 0 < s) (hne : 1 - s ^ 2 ≠ 0)
    (eapg : apg = (a - b * s) / (1 - s ^ 2)) (ebpg : bpg = (b - a * s) / (1 - s ^ 2)) :
    apg = a - s * bpg := by
  subst ebpg eapg
  field_simp
  ring

/-- For H₂ with r > 0 and Sx² ≠ 1, the Löwdin diagonal element (al − be·Sx)/(1 − Sx²) equals ap = al − Sx·bp. -/
theorem h2_lowdin_diagonal_eq_original_sub_overlap_mul_coupling (r Sx Jx al Kx ga bp ap be : ℝ) (hr : 0 < r) (hne : 1 - Sx ^ 2 ≠ 0)
    (eSx : Sx = (1 + r + r ^ 2 / 3) * exp (-r))
    (eJx : Jx = (1 - (1 + r) * exp ((-2) * r)) / r) (eal : al = (-1) / 2 - Jx)
    (eKx : Kx = (1 + r) * exp (-r)) (ega : ga = Jx * Sx - Kx) (ebp : bp = ga / (1 - Sx ^ 2))
    (eap : ap = al - Sx * bp) (ebe : be = (-Sx) / 2 - Kx) :
    (al - be * Sx) / (1 - Sx ^ 2) = ap := by
  subst ebe eap ebp ega eKx eal eJx eSx
  grind

/-- For H₂ at any separation r > 0, the overlap-corrected coupling ga is exactly −(2r/3 − 1/r)·exp(−r) − (1 + r)·Sx·exp(−2r)/r. -/
theorem h2_overlap_corrected_coupling_two_term_form (r Sx Jx Kx ga : ℝ) (hr : 0 < r) (eSx : Sx = (1 + r + r ^ 2 / 3) * exp (-r))
    (eJx : Jx = (1 - (1 + r) * exp ((-2) * r)) / r) (eKx : Kx = (1 + r) * exp (-r))
    (ega : ga = Jx * Sx - Kx) :
    ga = (-(2 * r / 3 - 1 / r)) * exp (-r) - (1 + r) * Sx * exp ((-2) * r) / r := by
  subst ega eKx eJx eSx
  field_simp
  ring

end LWdinOrthonormalisationOfTwoEquivalent
